import Mathlib

/-!
# Depletion and electron count in an n-type floating gate

An n-type floating gate of thickness t0 has uniform, fully ionized donors of density N0; q0 is the positive elementary charge, and x is the height above its lower face. During programming, the field in the tunnel oxide below points downward, with displacement D0 = ε_ox·E_ox > 0 (absolute oxide permittivity times field). The deep-depletion approximation is assumed, with electrons at rest.

In the depleted lower region the downward displacement is D0 − q0·N0·x, which vanishes at the depth D0/(q0·N0). If this depth is less than t0, an undepleted layer with electron density N0 fills the rest of the gate. When such a gate, initially neutral, stores m0 additional electrons per unit area, a sheet at its upper face holds D0/q0 + m0 electrons per unit area. These expressions are taken as given.
-/

open Real

namespace DepletionAndElectronCountInAn

/-- The downward displacement D0 − q0·N0·x of the depleted region has derivative −q0·N0 with respect to the height x, which is minus the charge density of the donors. -/
theorem depleted_displacement_slope_eq_neg_donor_charge_density (x D0 q0 N0 : ℝ) (hx : 0 < x) (hD0 : 0 < D0) (hq0 : 0 < q0) (hN0 : 0 < N0) :
    deriv (fun x ↦ D0 - q0 * N0 * x) x = (-q0) * N0 := by
  have hder : HasDerivAt (fun x ↦ D0 - q0 * N0 * x) _ x :=
    ((hasDerivAt_id' _).const_mul (q0 * N0)).const_sub D0
  rw [hder.deriv]
  ring

/-- The electron counts per unit area of the undepleted layer, N0·(t0 − D0/(q0·N0)), and of the sheet, D0/q0 + m0, add up to the donor dose N0·t0 plus the m0 stored electrons. -/
theorem layer_and_sheet_electrons_sum_to_dose_plus_stored (D0 q0 N0 t0 m0 : ℝ) (hD0 : 0 < D0) (hq0 : 0 < q0) (hN0 : 0 < N0) (ht0 : 0 < t0)
    (hm0 : 0 < m0) :
    N0 * (t0 - D0 / (q0 * N0)) + D0 / q0 + m0 = N0 * t0 + m0 := by
  field_simp
  ring

end DepletionAndElectronCountInAn
